import Mathlib

/-!
# Silicon meltback into liquid gallium: regular-solution term and dissolution driving force

Pure solid silicon, in excess and below its melting point, dissolves into a fixed amount of liquid gallium at temperature T. The silicon-to-gallium mole ratio in the liquid is qq, so the silicon mole fraction is ξ = qq/(1 + qq). A regular-solution term Ωξ(1 − ξ) per mole of liquid adds ww·qq/(1 + qq) to the Gibbs energy per mole of gallium in units of RT, where ww = Ω/(RT) and R is the gas constant.

For the kinetics the liquid is ideal and well mixed, and the dissolved depth h grows as dh/dt = k(xx − ξ), with k a constant velocity and xx the silicon mole fraction at saturation. The saturated mole ratio is f = xx/(1 − xx), and yy is h divided by the saturation depth, so the mole ratio in the liquid is f·yy.
-/

open Real

namespace SiliconMeltbackIntoLiquidGalliumRegular

/-- For positive qq and ww, the derivative of the regular-solution term ww·qq/(1 + qq) with respect to the mole ratio qq is ww·(1 − ξ)², where ξ = qq/(1 + qq) is the silicon mole fraction. -/
theorem regular_solution_term_derivative_in_mole_ratio (qq ww : ℝ) (hqq : 0 < qq) (hww : 0 < ww) :
    deriv (fun qq ↦ ww * qq / (1 + qq)) qq = ww * (1 - qq / (1 + qq)) ^ 2 := by
  have hder : HasDerivAt (fun qq ↦ ww * qq / (1 + qq)) _ qq :=
    ((hasDerivAt_id' _).const_mul ww).fun_div ((hasDerivAt_id' _).const_add 1) (by positivity)
  rw [hder.deriv]
  field_simp
  ring

/-- With f = xx/(1 − xx) and silicon mole fraction ξ = f·yy/(1 + f·yy), the undersaturation xx − ξ equals xx·(1 − yy)/(1 + f·yy), for positive xx and yy and nonzero denominators. -/
theorem undersaturation_in_terms_of_relative_depth (xx yy : ℝ) (hxx : 0 < xx) (hyy : 0 < yy) (hne : 1 + xx / (1 - xx) * yy ≠ 0)
    (hne1 : 1 - xx ≠ 0) :
    xx - xx / (1 - xx) * yy / (1 + xx / (1 - xx) * yy) = xx * (1 - yy) / (1 + xx / (1 - xx) * yy) := by
  grind

end SiliconMeltbackIntoLiquidGalliumRegular
